import Mathlib

/-!
# Bond loss and light attenuation in a bleaching film

Vacuum-ultraviolet light of one wavelength enters a porous organosilicate film at normal incidence, with constant photon flux just inside the surface. Only the bonds that hold methyl groups absorb, and their density is uniform at the start. An absorbed photon removes its bond permanently with a fixed probability. Scattering, reflection from below, shrinkage and absorption by released products are neglected.

X is the depth below the surface times the absorption cross-section of a bond and the initial bond density. T is the exposure time times the removal probability, the cross-section and the entering flux. At given X and T, n0 = exp X / (exp T + exp X − 1) is the fraction of bonds remaining, and i0 = exp T / (exp T + exp X − 1) is the local photon flux divided by the entering flux.
-/

open Real

namespace BondLossAndLightAttenuationIn

/-- The derivative of the remaining bond fraction with respect to scaled time T, at fixed scaled depth X, is minus the product of the bond fraction and the relative flux. -/
theorem deriv_bond_fraction_scaled_time (X T i0 n0 : ℝ) (hX : 0 < X) (hT : 0 < T) (hne : exp T + exp X - 1 ≠ 0)
    (ei0 : i0 = exp T / (exp T + exp X - 1)) (en0 : n0 = exp X / (exp T + exp X - 1)) :
    deriv (fun T ↦ exp X / (exp T + exp X - 1)) T = (-n0) * i0 := by
  subst en0 ei0
  have hder : HasDerivAt (fun T ↦ exp X / (exp T + exp X - 1)) _ T :=
    (hasDerivAt_const _ (exp X)).fun_div (((hasDerivAt_id' _).exp.add_const (exp X)).sub_const 1) hne
  rw [hder.deriv]
  field_simp
  ring

/-- The derivative of the relative flux with respect to scaled depth X, at fixed scaled time T, is minus the product of the remaining bond fraction and the relative flux. -/
theorem deriv_relative_flux_scaled_depth (X T i0 n0 : ℝ) (hX : 0 < X) (hT : 0 < T) (hne : exp T + exp X - 1 ≠ 0)
    (ei0 : i0 = exp T / (exp T + exp X - 1)) (en0 : n0 = exp X / (exp T + exp X - 1)) :
    deriv (fun X ↦ exp T / (exp T + exp X - 1)) X = (-n0) * i0 := by
  subst en0 ei0
  have hder : HasDerivAt (fun X ↦ exp T / (exp T + exp X - 1)) _ X :=
    (hasDerivAt_const _ (exp T)).fun_div (((hasDerivAt_id' _).exp.const_add (exp T)).sub_const 1) hne
  rw [hder.deriv]
  field_simp
  ring

end BondLossAndLightAttenuationIn
